import Mathlib

/-!
# Coherent islands on an elastic substrate: strain energy and distance law of their interaction

A flat, coherent island lies on an elastic substrate and follows the in-plane strain of its surface. The island is isotropic, with Young's modulus Y and Poisson's ratio nu, and its free top puts it in plane stress. Its in-plane strain on the undeformed substrate is the misfit mf, equal in both directions and here positive (a stretched island). The substrate surface has the normal strains sa along x and sb along y and the tensor shear strain sc, all taken as positive. The island then has the normal strains exx = mf + sa and eyy = mf + sb and the shear strain sc; w is its elastic energy per volume.

For two such islands on an isotropic half-space, D is the distance between their centres. When D is much larger than their bases, their interaction energy at fixed volumes is proportional to 1/D³.
-/

open Real

namespace CoherentIslandsOnAnElasticSubstrate

/-- The island's elastic energy per volume is the sum of a pure misfit term, a term proportional to the misfit and to sa + sb, and a term quadratic in the substrate's surface strains. -/
theorem island_energy_density_expanded_in_substrate_strain (Y mf sa sb sc nu exx eyy w : ℝ) (hY : 0 < Y) (hmf : 0 < mf) (hsa : 0 < sa)
    (hsb : 0 < sb) (hsc : 0 < sc) (hnu : 0 < nu) (hne : 2 * (1 - nu ^ 2) ≠ 0)
    (hne1 : 1 - nu ≠ 0) (eexx : exx = mf + sa) (eeyy : eyy = mf + sb)
    (ew : w = Y / (2 * (1 - nu ^ 2)) * ((1 - nu) * (exx ^ 2 + eyy ^ 2 + 2 * sc ^ 2) + nu * (exx + eyy) ^ 2)) :
    w = Y * mf ^ 2 / (1 - nu) + Y * mf * (sa + sb) / (1 - nu) + Y / (2 * (1 - nu ^ 2)) * ((1 - nu) * (sa ^ 2 + sb ^ 2 + 2 * sc ^ 2) + nu * (sa + sb) ^ 2) := by
  subst ew eeyy eexx
  grind

/-- The negative derivative of the distance factor 1/D³ with respect to the centre distance D is 3/D⁴. -/
theorem neg_deriv_inverse_cube_distance (D : ℝ) (hD : 0 < D) :
    -deriv (fun D ↦ 1 / D ^ 3) D = 3 / D ^ 4 := by
  have hder : HasDerivAt (fun D ↦ 1 / D ^ 3) _ D :=
    (hasDerivAt_const _ 1).fun_div ((hasDerivAt_id' _).fun_pow 3) (by positivity)
  rw [hder.deriv]
  field_simp
  ring

end CoherentIslandsOnAnElasticSubstrate
